import Mathlib

/-!
# Spheroidal coordinates and resonance integral of two hydrogenic donors

Two identical shallow donors A and B in a semiconductor lie a distance d apart, at −d/2 and +d/2 on the z axis. An electron at distances r_A and r_B from them has the prolate spheroidal coordinates xi = (r_A + r_B)/d and eta = (r_A − r_B)/d. Its position along the axis is zc, and uc is the square of its distance from the axis.

Each donor has a real, normalized hydrogenic 1s orbital, φ_A or φ_B, whose radius a is the effective Bohr radius, and x = d/a. The resonance integral is I = ∫ φ_A e²/(4πε r_A) φ_B d³r, with elementary charge e and permittivity ε of the semiconductor. In units of the binding energy of an isolated donor, e²/(8πεa), it is 2(1 + x)exp(−x).
-/

open Real

namespace SpheroidalCoordinatesAndResonanceIntegralOf

/-- For positive eta, the squared distance of the electron from donor A, written with uc and zc, equals (d(xi + eta)/2)². -/
theorem sq_distance_to_donor_a_in_spheroidal_coordinates (xi eta d uc zc : ℝ) (hxi : 0 < xi) (heta : 0 < eta) (hd : 0 < d)
    (euc : uc = d ^ 2 * (xi ^ 2 - 1) * (1 - eta ^ 2) / 4) (ezc : zc = d * xi * eta / 2) :
    uc + (zc + d / 2) ^ 2 = (d * (xi + eta) / 2) ^ 2 := by
  subst ezc euc
  ring

/-- For positive eta, the squared distance of the electron from donor B, written with uc and zc, equals (d(xi − eta)/2)². -/
theorem sq_distance_to_donor_b_in_spheroidal_coordinates (xi eta d uc zc : ℝ) (hxi : 0 < xi) (heta : 0 < eta) (hd : 0 < d)
    (euc : uc = d ^ 2 * (xi ^ 2 - 1) * (1 - eta ^ 2) / 4) (ezc : zc = d * xi * eta / 2) :
    uc + (zc - d / 2) ^ 2 = (d * (xi - eta) / 2) ^ 2 := by
  subst ezc euc
  ring

/-- For x > 0, the derivative with respect to x of the resonance integral, in units of the binding energy of an isolated donor, is −2x exp(−x). -/
theorem deriv_scaled_resonance_integral (x : ℝ) (hx : 0 < x) :
    deriv (fun x ↦ 2 * ((1 + x) * exp (-x))) x = (-2) * x * exp (-x) := by
  have hder : HasDerivAt (fun x ↦ 2 * ((1 + x) * exp (-x))) _ x :=
    (((hasDerivAt_id' _).const_add 1).fun_mul (hasDerivAt_id' _).fun_neg.exp).const_mul 2
  rw [hder.deriv]
  ring

end SpheroidalCoordinatesAndResonanceIntegralOf
